import Mathlib

/-!
# Surface composition and harmonic yield in ion-driven etching of SiGe

Ions of flux Γ etch a SiGe alloy with bulk Ge fraction w. Atoms leave a well-mixed surface layer holding a fixed number Nₛ of atoms per area. At surface Ge fraction u, Si is removed at rate Γa(1−u) and Ge at rate Γbu, where a and b are the positive, composition-independent Si and Ge yields in atoms per ion. Each removed atom is replaced from the bulk, by Ge with probability w, without other exchange or redeposition.

The instantaneous total yield is ub+(1−u)a. With D = wa+(1−w)b, the steady surface Ge fraction is x = wa/D, and the steady yield Y is the total yield at u = x. In the relaxation theorem, u is the initial surface Ge fraction and t is time in units of Nₛ/Γ. The factor k abruptly multiplies one component yield.
-/

open Real

namespace SurfaceCompositionAndHarmonicYieldIn

/-- The net Ge gain of the layer per ion, w times the total yield minus the Ge loss ub, equals wa − Du. -/
theorem net_ge_gain_linear_in_surface_fraction (u w a b : ℝ) (hu : 0 < u) (hw : 0 < w) (ha : 0 < a) (hb : 0 < b) :
    w * (u * b + (1 - u) * a) - u * b = w * a - (w * a + (1 - w) * b) * u := by
  ring

/-- For t > 0, the surface Ge fraction θ(t) = x + (u − x)·exp(−Dt) satisfies the balance equation dθ/dt = wa − Dθ. -/
theorem exponential_relaxation_satisfies_ge_balance (u w a b t : ℝ) (hu : 0 < u) (hw : 0 < w) (ha : 0 < a) (hb : 0 < b) (ht : 0 < t)
    (hne : w * a + (1 - w) * b ≠ 0) :
    deriv (fun t ↦ w * a / (w * a + (1 - w) * b) + (u - w * a / (w * a + (1 - w) * b)) * exp ((-(w * a + (1 - w) * b)) * t)) t = w * a - (w * a + (1 - w) * b) * (w * a / (w * a + (1 - w) * b) + (u - w * a / (w * a + (1 - w) * b)) * exp ((-(w * a + (1 - w) * b)) * t)) := by
  have hder : HasDerivAt (fun t ↦ w * a / (w * a + (1 - w) * b) + (u - w * a / (w * a + (1 - w) * b)) * exp ((-(w * a + (1 - w) * b)) * t)) _ t :=
    (((hasDerivAt_id' _).const_mul (-(w * a + (1 - w) * b))).exp.const_mul (u - w * a / (w * a + (1 - w) * b))).const_add (w * a / (w * a + (1 - w) * b))
  rw [hder.deriv]
  field_simp
  ring

/-- The steady surface ratio of Ge to Si, x/(1 − x), equals the bulk ratio w/(1 − w) times the ratio a/b of the Si yield to the Ge yield. -/
theorem steady_surface_ge_to_si_ratio (w a b : ℝ) (hw : 0 < w) (ha : 0 < a) (hb : 0 < b)
    (hne : 1 - w * a / (w * a + (1 - w) * b) ≠ 0) (hne1 : w * a + (1 - w) * b ≠ 0)
    (hne2 : 1 - w ≠ 0) :
    w * a / (w * a + (1 - w) * b) / (1 - w * a / (w * a + (1 - w) * b)) = w / (1 - w) * a / b := by
  field_simp
  ring

/-- The total yield at the steady surface fraction x equals 1/(w/b + (1 − w)/a), the harmonic mean of the Ge and Si yields weighted by the bulk fractions. -/
theorem steady_yield_is_harmonic_mean (w a b : ℝ) (hw : 0 < w) (ha : 0 < a) (hb : 0 < b) (hne : w * a + (1 - w) * b ≠ 0)
    (hne1 : w / b + (1 - w) / a ≠ 0) :
    w * a / (w * a + (1 - w) * b) * b + (1 - w * a / (w * a + (1 - w) * b)) * a = 1 / (w / b + (1 - w) / a) := by
  field_simp
  ring

/-- The logarithmic sensitivity of the steady yield to the Ge yield, b·∂(ln Y)/∂b at fixed w and a, equals the steady surface Ge fraction x. -/
theorem log_sensitivity_to_ge_yield_eq_surface_fraction (w a b : ℝ) (hw : 0 < w) (ha : 0 < a) (hb : 0 < b) (hne : w / b + (1 - w) / a ≠ 0)
    (hne1 : w * a + (1 - w) * b ≠ 0) :
    b * deriv (fun b ↦ log (1 / (w / b + (1 - w) / a))) b = w * a / (w * a + (1 - w) * b) := by
  have hder : HasDerivAt (fun b ↦ log (1 / (w / b + (1 - w) / a))) _ b :=
    ((hasDerivAt_const _ 1).fun_div (((hasDerivAt_const _ w).fun_div (hasDerivAt_id' _) (by positivity)).add_const ((1 - w) / a)) hne).log (by positivity)
  rw [hder.deriv]
  field_simp
  ring

/-- At fixed component yields, the derivative of the logarithm of the steady surface ratio of Ge to Si with respect to the bulk Ge fraction w is 1/(w(1 − w)). -/
theorem deriv_log_surface_ratio_wrt_bulk_fraction (w a b : ℝ) (hw : 0 < w) (ha : 0 < a) (hb : 0 < b) (hne : 1 - w ≠ 0)
    (hne1 : w * (1 - w) ≠ 0) :
    deriv (fun w ↦ log (w / (1 - w) * a / b)) w = 1 / (w * (1 - w)) := by
  have hder : HasDerivAt (fun w ↦ log (w / (1 - w) * a / b)) _ w :=
    ((((hasDerivAt_id' _).fun_div ((hasDerivAt_id' _).const_sub 1) hne).mul_const a).div_const b).log (by positivity)
  rw [hder.deriv]
  field_simp
  ring

/-- If the Ge yield is multiplied by k while the surface keeps its old steady composition, the total yield is multiplied by 1 + (k − 1)w. -/
theorem immediate_yield_ratio_after_ge_yield_switch (w a b k : ℝ) (hw : 0 < w) (ha : 0 < a) (hb : 0 < b) (hk : 0 < k)
    (hne : w * a / (w * a + (1 - w) * b) * b + (1 - w * a / (w * a + (1 - w) * b)) * a ≠ 0)
    (hne1 : w * a + (1 - w) * b ≠ 0) :
    (w * a / (w * a + (1 - w) * b) * k * b + (1 - w * a / (w * a + (1 - w) * b)) * a) / (w * a / (w * a + (1 - w) * b) * b + (1 - w * a / (w * a + (1 - w) * b)) * a) = 1 + (k - 1) * w := by
  grind

/-- If the Si yield is multiplied by k while the surface keeps its old steady composition, the total yield is multiplied by 1 + (k − 1)(1 − w). -/
theorem immediate_yield_ratio_after_si_yield_switch (w a b k : ℝ) (hw : 0 < w) (ha : 0 < a) (hb : 0 < b) (hk : 0 < k)
    (hne : w * a / (w * a + (1 - w) * b) * b + (1 - w * a / (w * a + (1 - w) * b)) * a ≠ 0)
    (hne1 : w * a + (1 - w) * b ≠ 0) :
    (w * a / (w * a + (1 - w) * b) * b + (1 - w * a / (w * a + (1 - w) * b)) * k * a) / (w * a / (w * a + (1 - w) * b) * b + (1 - w * a / (w * a + (1 - w) * b)) * a) = 1 + (k - 1) * (1 - w) := by
  grind

end SurfaceCompositionAndHarmonicYieldIn
